import Mathlib

/-!
# Stretching corrections to the singlet–triplet tunnelling exponent of two electrons in an elliptical dot

Two electrons of mass m repel by Coulomb's law in a planar harmonic dot with frequencies ωy > ωx. They exchange places by turning like a dumbbell of length r₀(1 + u), where r₀ is their classical equilibrium distance. Energies are in units of ħωx.

Lm is Λ = mr₀²ωx/(2ħ), and dd is the ellipticity δ = √(ωy² − ωx²)/ωx. Ks and Ws are the rigid pair's rotational kinetic energy K and angular potential energy W, treated as numbers.

The following expressions are taken as given. Stretching has potential 3Λu²/2, energy quantum √3 and zero-point variance σ² = 1/(2√3Λ), and couples to rotation through 2u(W − K). For small δ at fixed barrier height Λδ²/2, the tunnelling exponent of the singlet–triplet gap is 2Λδ + δ/√3 − (8/9)Λδ³: the rigid value, a zero-point term and a contraction term.
-/

open Real

namespace StretchingCorrectionsToTheSingletTriplet

/-- For positive Λ, K and W, the stretching energy 3Λu²/2 + 2u(W − K) evaluated at u = −2(W − K)/(3Λ) equals the second-order shift −4σ²(W − K)²/√3, where σ² = 1/(2√3Λ). -/
theorem relaxed_stretch_energy_eq_second_order_shift (Lm Ks Ws : ℝ) (hLm : 0 < Lm) (hKs : 0 < Ks) (hWs : 0 < Ws) :
    3 * Lm * ((-2) * (Ws - Ks) / (3 * Lm)) ^ 2 / 2 + 2 * ((-2) * (Ws - Ks) / (3 * Lm)) * (Ws - Ks) = (-4) * (Ws - Ks) ^ 2 / (2 * √3 * Lm) / √3 := by
  field_simp
  rw [Real.sq_sqrt (by positivity)]
  ring

/-- For δ > 0 and Λ = 3√3/(8δ²), the magnitude (8/9)Λδ³ of the contraction term in the tunnelling exponent equals the zero-point term δ/√3. -/
theorem contraction_cancels_zero_point_term_at_threshold (dd : ℝ) (hdd : 0 < dd) :
    8 * (3 * √3 / (8 * dd ^ 2)) * dd ^ 3 / 9 = dd / √3 := by
  field_simp
  rw [Real.sq_sqrt (by positivity)]
  ring

/-- For positive δ and Λ, multiplying the rigid exponent 2Λδ by 1 + σ², where σ² = 1/(2√3Λ), is the same as adding the zero-point term δ/√3 to it. -/
theorem zero_point_term_rescales_rigid_exponent (dd Lm : ℝ) (hdd : 0 < dd) (hLm : 0 < Lm) :
    2 * Lm * (1 + 1 / (2 * √3 * Lm)) * dd = 2 * Lm * dd + dd / √3 := by
  field_simp

end StretchingCorrectionsToTheSingletTriplet
